import Mathlib

/-!
# Zero-frequency admittance and steady-state slope in two-step copper deposition

Copper(II) is reduced to copper in two irreversible one-electron steps through adsorbed copper(I). With q the fraction of sites holding copper(I), the rates per area are ka·(1 − q) for the first step and kb·q for the second. The copper(II) concentration is constant and contained in ka.

The overpotential and the current density are counted positive in the cathodic direction. x is the change of the overpotential from a chosen steady state, and ka and kb are the values at x = 0. The rate coefficients vary as ka·exp(ba·x) and kb·exp(bb·x), so ba and bb are the derivatives of their natural logarithms with respect to the overpotential. rs = ka·kb/(ka + kb) is the common rate of both steps in the steady state at x = 0. Current densities and admittances are divided by the Faraday constant.
-/

open Real

namespace ZeroFrequencyAdmittanceAndSteadyState

/-- The zero-frequency value of the faradaic admittance, written as a direct part plus a part from the copper(I) coverage, equals 2·rs·(kb·ba + ka·bb)/(ka + kb). -/
theorem zero_frequency_admittance_eq (ka kb ba bb rs : ℝ) (hka : 0 < ka) (hkb : 0 < kb) (hba : 0 < ba) (hbb : 0 < bb)
    (ers : rs = ka * kb / (ka + kb)) :
    rs * (ba + bb + (kb - ka) * (ba - bb) / (ka + kb)) = 2 * rs * (kb * ba + ka * bb) / (ka + kb) := by
  subst ers
  field_simp
  ring

/-- The derivative of the steady current density with respect to the overpotential, taken at x = 0, is 2·rs·(kb·ba + ka·bb)/(ka + kb). -/
theorem deriv_steady_current_density_eq (ka kb ba bb rs : ℝ) (hka : 0 < ka) (hkb : 0 < kb) (hba : 0 < ba) (hbb : 0 < bb)
    (ers : rs = ka * kb / (ka + kb)) :
    deriv (fun x ↦ 2 * ka * kb * exp ((ba + bb) * x) / (ka * exp (ba * x) + kb * exp (bb * x))) 0 = 2 * rs * (kb * ba + ka * bb) / (ka + kb) := by
  subst ers
  have hder : HasDerivAt (fun x ↦ 2 * ka * kb * exp ((ba + bb) * x) / (ka * exp (ba * x) + kb * exp (bb * x))) _ 0 :=
    (((hasDerivAt_id' _).const_mul (ba + bb)).exp.const_mul (2 * ka * kb)).fun_div ((((hasDerivAt_id' _).const_mul ba).exp.const_mul ka).fun_add (((hasDerivAt_id' _).const_mul bb).exp.const_mul kb)) (by positivity)
  rw [hder.deriv]
  field_simp
  ring

end ZeroFrequencyAdmittanceAndSteadyState
